import Mathlib

/-!
# Foot taper of an ion-milled wall with non-cosine emission from the floor

Vertical, unreflected ions mill a floor and a long wall leaning away from it by the taper d from the vertical; u = sin d. Floor, wall and deposit are one species. Floor atoms are emitted uniformly, fly without collisions and stick to the wall with probability s; atoms leaving the wall never return. Emission per solid angle at polar angle θ is (cos θ/π)(1+a·cos 2θ), so a = 0 is the cosine law. The flux reaching the wall's foot, divided by the floor's emitted flux, is F = (1−u)/2−a(1−u²)/4; the integrals behind it are taken as given. Milling balances redeposition when u·g(u) = s·F, where g is the wall-to-floor yield ratio. At the cosine-law balance u = u₀, g0 is g(u₀) and ms is the logarithmic slope d(ln g)/d(ln u). In the first-order shift, u stands for u₀.
-/

open Real

namespace FootTaperOfAnIonMilled

/-- For positive s and g0, the value u₀ = s/(2·g0+s) makes the cosine-law redeposition s(1−u₀)/2 equal to the milling term g0·u₀. -/
theorem reference_taper_satisfies_cosine_law_balance (s g0 : ℝ) (hs : 0 < s) (hg0 : 0 < g0) :
    s * (1 - s / (2 * g0 + s)) / 2 = g0 * s / (2 * g0 + s) := by
  field_simp
  ring

/-- The two contributions to the flux at the foot, (1−a)/2 times (1−u) and 3a/4 times (1−u)²/3, add up to (1−u)/2 − a(1−u²)/4. -/
theorem foot_flux_contributions_sum (u a : ℝ) (hu : 0 < u) :
    (1 - a) * (1 - u) / 2 + 3 * a / 4 * (1 - u) ^ 2 / 3 = (1 - u) / 2 - a * (1 - u ^ 2) / 4 := by
  ring

/-- The flux expression (1−u)/2 − a(1−u²)/4 equals the cosine-law value (1−u)/2 times the factor 1 − a(1+u)/2. -/
theorem foot_flux_eq_cosine_flux_times_correction (u a : ℝ) (hu : 0 < u) :
    (1 - u) / 2 - a * (1 - u ^ 2) / 4 = (1 - u) / 2 * (1 - a * (1 + u) / 2) := by
  ring

/-- With s = 2u·g0/(1−u) from the cosine-law balance, the expression −(s·a/4)(1−u²)/[g0(1+ms)+s/2] for the first-order shift of sin d equals −a·u(1−u²)/(2[1+ms(1−u)]). Here u, g0 and ms are positive and the denominators are nonzero. -/
theorem first_order_shift_with_sticking_eliminated (u a g0 ms : ℝ) (hu : 0 < u) (hg0 : 0 < g0) (hms : 0 < ms)
    (hne : g0 * (1 + ms) + 2 * u * g0 / (1 - u) / 2 ≠ 0) (hne1 : 1 - u ≠ 0)
    (hne2 : 2 * (1 + ms * (1 - u)) ≠ 0) :
    (-(2 * u * g0 / (1 - u) * a / 4)) * (1 - u ^ 2) / (g0 * (1 + ms) + 2 * u * g0 / (1 - u) / 2) = (-a) * u * (1 - u ^ 2) / (2 * (1 + ms * (1 - u))) := by
  field_simp
  ring

/-- For a yield independent of angle (g = 1), four times the excess of redeposition over milling, 4(s·F − u), equals the quadratic s·a·u² − 2(2+s)u + s(2−a). -/
theorem flat_yield_imbalance_eq_quadratic (u s a : ℝ) (hu : 0 < u) (hs : 0 < s) :
    4 * (s * ((1 - u) / 2 - a * (1 - u ^ 2) / 4) - u) = s * a * u ^ 2 - 2 * (2 + s) * u + s * (2 - a) := by
  ring

end FootTaperOfAnIonMilled
